import Mathlib

/-!
# Landau damping of plasmons in an electron gas: two algebraic steps

A collisionless homogeneous electron gas in a rigid neutralising background is treated in the random-phase approximation. A plasmon has frequency ω and wavenumber q; k_F, v_F and E_F are the Fermi wavenumber, velocity and energy.

In the first theorem, x = q/k_F and w = ħω/E_F. An electron absorbing the plasmon has wavevector component k_F·ν₋ along the wave before absorption and k_F·ν₊ afterwards, where ν± = ω/(q·v_F) ± q/(2k_F) = w/(2x) ± x/2.

In the second theorem, om is the plasma frequency ω_p, m the electron mass, kT the thermal energy k_BT and qq the wavenumber q. The Debye wavenumber κ_D satisfies κ_D² = mω_p²/(k_BT). For a classical gas with ħω_p ≪ k_BT and q ≪ κ_D, the damping rate contains the factor exp(−mω²/(2q²k_BT)), and the dispersion is approximately ω² = ω_p² + 3k_BTq²/m. Both are taken as premises.
-/

open Real

namespace LandauDampingOfPlasmonsInAn

/-- For positive x = q/k_F and w = ħω/E_F, the reduced wavevector components ν± = w/(2x) ± x/2 satisfy ν₊² − ν₋² = w, the plasmon energy in units of the Fermi energy. -/
theorem nu_plus_sq_sub_nu_minus_sq_eq_reduced_plasmon_energy (x w : ℝ) (hx : 0 < x) (hw : 0 < w) :
    (w / (2 * x) + x / 2) ^ 2 - (w / (2 * x) - x / 2) ^ 2 = w := by
  field_simp
  ring

/-- For positive ω_p, m, k_BT and q, substituting ω² = ω_p² + 3k_BTq²/m into mω²/(2q²k_BT), the negative of the classical damping exponent, gives κ_D²/(2q²) + 3/2, where κ_D² = mω_p²/(k_BT). -/
theorem neg_classical_damping_exponent_eq_debye_term_add_three_halves (om m kT qq : ℝ) (hom : 0 < om) (hm : 0 < m) (hkT : 0 < kT) (hqq : 0 < qq) :
    m * (om ^ 2 + 3 * kT * qq ^ 2 / m) / (2 * qq ^ 2 * kT) = m * om ^ 2 / kT / (2 * qq ^ 2) + 3 / 2 := by
  field_simp

end LandauDampingOfPlasmonsInAn
